import Mathlib

/-!
# Solvation free energy with slow and fast polarisation: algebra behind the Lippert–Mataga shift

A rigid point dipole m1 sits centrally in a spherical cavity (radius a) within a dielectric of static permittivity es and optical permittivity n2s. The slow and fast polarisations have positive susceptibilities cs = es−n2s and cf = n2s−1, and amplitudes xs and y. The scaled free energy, 4πε₀a³ times the solvation free energy, is

−m1(xs+y) + (xs+y)²/2 + 3xs²/(4cs) + 3y²/(4cf).

The fast amplitude relaxes instantly to yopt = 2·fis·(m1−xs). With f(ε) = (ε−1)/(2ε+1), f0s is f(es) and fis is f(n2s). The screening factor is bs = 3/(2·n2s+1), and the slow amplitude's stiffness is ks = bs+3/(2cs). The dipole with which xs would be in equilibrium is sv = ks·xs/bs; Gs is the scaled free energy at y = yopt, expressed through sv.

For multipole order l (ll) and permittivity ε (ev), the reaction-field factor is w_l(ε) = (l+1)(ε−1)/((l+1)ε+l).
-/

open Real

namespace SolvationFreeEnergyWithSlowAnd

/-- The screening factor bs = 3/(2·n2s + 1) equals 1 − 2·fis. -/
theorem screening_factor_eq_one_sub_two_f_optical (cf n2s bs fis : ℝ) (hcf : 0 < cf) (en2s : n2s = 1 + cf) (ebs : bs = 3 / (2 * n2s + 1))
    (efis : fis = (n2s - 1) / (2 * n2s + 1)) :
    bs = 1 - 2 * fis := by
  subst efis ebs en2s
  field_simp
  ring

/-- With the fast amplitude set to yopt, the scaled free energy is −fis·m1² − bs·m1·xs + ks·xs²/2, a quadratic in the slow amplitude xs. -/
theorem free_energy_after_eliminating_fast_amplitude (cs cf xs m1 n2s bs fis ks yopt : ℝ) (hcs : 0 < cs) (hcf : 0 < cf) (en2s : n2s = 1 + cf)
    (ebs : bs = 3 / (2 * n2s + 1)) (efis : fis = (n2s - 1) / (2 * n2s + 1))
    (eks : ks = bs + 3 / (2 * cs)) (eyopt : yopt = 2 * fis * (m1 - xs)) :
    (-m1) * (xs + yopt) + (xs + yopt) ^ 2 / 2 + 3 * xs ^ 2 / (4 * cs) + 3 * yopt ^ 2 / (4 * cf) = (-fis) * m1 ^ 2 - bs * m1 * xs + ks * xs ^ 2 / 2 := by
  subst eyopt eks efis ebs en2s
  field_simp
  ring

/-- The squared screening factor divided by the stiffness, bs²/ks, equals 6(es − n2s)/((2·es + 1)(2·n2s + 1)). -/
theorem screening_sq_div_stiffness_in_permittivities (cs cf n2s bs es ks : ℝ) (hcs : 0 < cs) (hcf : 0 < cf) (en2s : n2s = 1 + cf)
    (ebs : bs = 3 / (2 * n2s + 1)) (ees : es = 1 + cf + cs) (eks : ks = bs + 3 / (2 * cs)) :
    bs ^ 2 / ks = 6 * (es - n2s) / ((2 * es + 1) * (2 * n2s + 1)) := by
  subst eks ees ebs en2s
  field_simp
  ring

/-- The ratio bs²/ks equals twice the Lippert–Mataga factor Δf = f0s − fis. -/
theorem screening_sq_div_stiffness_eq_two_delta_f (cs cf n2s bs es f0s fis ks : ℝ) (hcs : 0 < cs) (hcf : 0 < cf) (en2s : n2s = 1 + cf)
    (ebs : bs = 3 / (2 * n2s + 1)) (ees : es = 1 + cf + cs)
    (ef0s : f0s = (es - 1) / (2 * es + 1)) (efis : fis = (n2s - 1) / (2 * n2s + 1))
    (eks : ks = bs + 3 / (2 * cs)) :
    bs ^ 2 / ks = 2 * (f0s - fis) := by
  subst eks efis ef0s ees ebs en2s
  field_simp
  ring

/-- With the fast amplitude relaxed and the slow amplitude written as bs·sv/ks, the scaled free energy is the parabola Gs = −f0s·m1² + (f0s − fis)(sv − m1)² in the solvent coordinate sv. -/
theorem free_energy_is_parabola_in_solvent_coordinate (cs cf m1 sv n2s bs ks Gs es f0s fis : ℝ) (hcs : 0 < cs) (hcf : 0 < cf)
    (en2s : n2s = 1 + cf) (ebs : bs = 3 / (2 * n2s + 1)) (eks : ks = bs + 3 / (2 * cs))
    (eGs : Gs = (-m1) * (bs * sv / ks + 2 * ((1 + cf - 1) / (2 * (1 + cf) + 1)) * (m1 - bs * sv / ks)) + (bs * sv / ks + 2 * ((1 + cf - 1) / (2 * (1 + cf) + 1)) * (m1 - bs * sv / ks)) ^ 2 / 2 + 3 * (bs * sv / ks) ^ 2 / (4 * cs) + 3 * (2 * ((1 + cf - 1) / (2 * (1 + cf) + 1)) * (m1 - bs * sv / ks)) ^ 2 / (4 * cf))
    (ees : es = 1 + cf + cs) (ef0s : f0s = (es - 1) / (2 * es + 1))
    (efis : fis = (n2s - 1) / (2 * n2s + 1)) :
    Gs = (-f0s) * m1 ^ 2 + (f0s - fis) * (sv - m1) ^ 2 := by
  subst efis ef0s ees eGs eks ebs en2s
  field_simp
  ring

/-- At positive permittivity ε, the reaction-field factor of dipole order l = 1 is w_1(ε) = 2f(ε). -/
theorem dipole_reaction_factor_eq_two_f (ev : ℝ) (hev : 0 < ev) :
    (1 + 1) * (ev - 1) / ((1 + 1) * ev + 1) = 2 * (ev - 1) / (2 * ev + 1) := by
  ring

/-- For positive order l and positive permittivity ε, the derivative of the reaction-field factor w_l with respect to ε is (l + 1)(2l + 1)/((l + 1)ε + l)². -/
theorem multipole_reaction_factor_deriv_permittivity (ev ll : ℝ) (hev : 0 < ev) (hll : 0 < ll) :
    deriv (fun ev ↦ (ll + 1) * (ev - 1) / ((ll + 1) * ev + ll)) ev = (ll + 1) * (2 * ll + 1) / ((ll + 1) * ev + ll) ^ 2 := by
  have hder : HasDerivAt (fun ev ↦ (ll + 1) * (ev - 1) / ((ll + 1) * ev + ll)) _ ev :=
    (((hasDerivAt_id' _).sub_const 1).const_mul (ll + 1)).fun_div (((hasDerivAt_id' _).const_mul (ll + 1)).add_const ll) (by positivity)
  rw [hder.deriv]
  ring

end SolvationFreeEnergyWithSlowAnd
